import Mathlib

/-!
# Trap recombination rates in a Schottky depletion region, with and without thermal emission

Traps recombine electrons (density n) and holes (density p) in a forward-biased Schottky depletion region. With Boltzmann statistics and flat quasi-Fermi levels, n = n0·exp(u) and p = n0·exp(−u), where n0 = ns/b, ns is the intrinsic density, b = exp(−qV/(2k_BT)) at bias V, and u is the mean quasi-Fermi level minus the intrinsic level, over k_BT.

A midgap trap has filled fraction occ, capture coefficient k for both carriers, and both thermal emission rates equal to k·ns. With trap density N_t, the lifetime is τ = 1/(k·N_t); U is the Shockley–Read–Hall rate per volume, and r is one trap's cycle rate without emission.

A general trap has filled fraction occg, electron and hole capture coefficients cn and cp, emission rates emn and emp, and emission-free cycle rate rcyc, whose peak value at fixed np is rpeak = √(cn·cp·n·p)/2.
-/

open Real

namespace TrapRecombinationRatesInASchottky

/-- At the filled fraction occ = (n + ns)/(n + p + 2·ns), a midgap trap's net electron capture rate equals its net hole capture rate. Both rates are divided by the common capture coefficient. -/
theorem midgap_occupancy_balances_net_captures (n p ns occ : ℝ) (hn : 0 < n) (hp : 0 < p) (hns : 0 < ns)
    (eocc : occ = (n + ns) / (n + p + 2 * ns)) :
    n * (1 - occ) - ns * occ = p * occ - ns * (1 - occ) := by
  subst eocc
  field_simp
  ring

/-- At the filled fraction occ = (n + ns)/(n + p + 2·ns), the net electron capture rate per trap, divided by the capture coefficient, equals (np − ns²)/(n + p + 2·ns). -/
theorem midgap_net_capture_has_shockley_read_hall_form (n p ns occ : ℝ) (hn : 0 < n) (hp : 0 < p) (hns : 0 < ns)
    (eocc : occ = (n + ns) / (n + p + 2 * ns)) :
    n * (1 - occ) - ns * occ = (n * p - ns ^ 2) / (n + p + 2 * ns) := by
  subst eocc
  field_simp
  ring

/-- The reciprocal of the sum of the mean waits for an electron, 1/(k·n), and for a hole, n/(k·n0²), equals k·n0²/(n + n0²/n). -/
theorem cycle_rate_in_terms_of_electron_density (n n0 k : ℝ) (hn : 0 < n) (hn0 : 0 < n0) (hk : 0 < k) :
    1 / (1 / (k * n) + n / (k * n0 ^ 2)) = k * n0 ^ 2 / (n + n0 ^ 2 / n) := by
  field_simp
  ring

/-- The ratio U/(N_t·r) of the midgap rates with and without emission, written as the product of τU = (n0/2)(1 − b²)/(cosh u + b) and 1/n + 1/p, equals (1 − b²)·cosh u/(cosh u + b). -/
theorem ratio_of_rates_with_and_without_emission (n0 u b : ℝ) (hn0 : 0 < n0) (hb : 0 < b) :
    n0 / 2 * (1 - b ^ 2) / (cosh u + b) * (exp (-u) / n0 + exp u / n0) = (1 - b ^ 2) * cosh u / (cosh u + b) := by
  simp only [Real.sinh_eq, Real.cosh_eq, Real.tanh_eq_sinh_div_cosh]
  field_simp
  ring

/-- The ratio of the midgap rates with and without emission, minus 1 − b, equals b(1 − b)(cosh u − 1)/(cosh u + b). -/
theorem rate_ratio_difference_from_one_sub_b (u b : ℝ) (hb : 0 < b) :
    (1 - b ^ 2) * cosh u / (cosh u + b) - (1 - b) = b * (1 - b) * (cosh u - 1) / (cosh u + b) := by
  field_simp
  ring

/-- Subtracting the ratio of the midgap rates with and without emission from 1 − b² leaves b(1 − b²)/(cosh u + b). -/
theorem rate_ratio_difference_from_one_sub_b_sq (u b : ℝ) (hb : 0 < b) :
    1 - b ^ 2 - (1 - b ^ 2) * cosh u / (cosh u + b) = b * (1 - b ^ 2) / (cosh u + b) := by
  field_simp
  ring

/-- For a trap with any positive capture coefficients and emission rates, the filled fraction occg = (cn·n + emp)/(cn·n + cp·p + emn + emp) makes net electron capture equal to net hole capture. -/
theorem general_occupancy_balances_net_captures (n p cn cp emn emp occg : ℝ) (hn : 0 < n) (hp : 0 < p) (hcn : 0 < cn) (hcp : 0 < cp)
    (hemn : 0 < emn) (hemp : 0 < emp)
    (eoccg : occg = (cn * n + emp) / (cn * n + cp * p + emn + emp)) :
    cn * n * (1 - occg) - emn * occg = cp * p * occg - emp * (1 - occg) := by
  subst eoccg
  field_simp
  ring

/-- At the steady-state filled fraction occg, a general trap's net electron capture rate equals its emission-free cycle rate rcyc = 1/(1/(cn·n) + 1/(cp·p)) times the factor (4·rpeak² − emn·emp)/(4·rpeak² + (emn + emp)·rcyc). -/
theorem general_net_capture_eq_cycle_rate_times_emission_factor (n p cn cp emn emp occg rcyc rpeak : ℝ) (hn : 0 < n) (hp : 0 < p) (hcn : 0 < cn)
    (hcp : 0 < cp) (hemn : 0 < emn) (hemp : 0 < emp)
    (eoccg : occg = (cn * n + emp) / (cn * n + cp * p + emn + emp))
    (ercyc : rcyc = 1 / (1 / (cn * n) + 1 / (cp * p)))
    (erpeak : rpeak = √(cn * cp * n * p) / 2) :
    cn * n * (1 - occg) - emn * occg = rcyc * (4 * rpeak ^ 2 - emn * emp) / (4 * rpeak ^ 2 + (emn + emp) * rcyc) := by
  subst erpeak ercyc eoccg
  field_simp
  rw [Real.sq_sqrt (by positivity)]
  ring

end TrapRecombinationRatesInASchottky
